import Mathlib

/-!
# Velocity factors of anisotropic Dirac valleys in a magnetic field

A PbSe-like crystal is modelled by four equivalent Dirac valleys with axes along the four ⟨111⟩ directions. In a weak magnetic field B, the field-dependent energy density of an isotropic valley with velocity u is taken to be proportional to u·B². An anisotropic valley has principal velocities v1, v2, v3, and B lies along its axis 3. Rescaling the coordinates turns it into the isotropic valley, in which the field is B·v1·v2/u². The energy density of the original valley is that of the rescaled one times u³/(v1·v2·v3). The momentum cutoff is held fixed in the rescaled coordinates.

For valleys with equal transverse velocities, r is the velocity along the valley axis divided by the transverse velocity. With the field at angle θ to the valley axis, the velocity factor, in units of the transverse velocity, is cos²θ/r + r·sin²θ.
-/

open Real

namespace VelocityFactorsOfAnisotropicDiracValleys

/-- The isotropic velocity u, multiplied by the square of the field scaling v1·v2/u² and by the factor u³/(v1·v2·v3), equals v1·v2/v3. -/
theorem rescaled_velocity_factor_eq_for_field_along_axis_three (u v1 v2 v3 : ℝ) (hu : 0 < u) (hv1 : 0 < v1) (hv2 : 0 < v2) (hv3 : 0 < v3) :
    u * (v1 * v2 / u ^ 2) ^ 2 * u ^ 3 / (v1 * v2 * v3) = v1 * v2 / v3 := by
  field_simp

/-- The velocity factors of the four ⟨111⟩ valleys have the same sum for a field along [001], where all four are equal, as for a field along [111], where one valley is aligned with the field and three are tilted with cos²θ = 1/9. -/
theorem sum_of_valley_velocity_factors_001_eq_111 (r : ℝ) (hr : 0 < r) :
    4 * (1 / (3 * r) + 2 * r / 3) = 1 / r + 3 * (1 / (9 * r) + 8 * r / 9) := by
  ring

end VelocityFactorsOfAnisotropicDiracValleys
